import Mathlib

/-!
# Reflection amplitude of an absorber film on a multilayer mirror

A flat, uniform absorber film lies on a multilayer mirror, with vacuum above. A monochromatic plane wave arrives from the vacuum, with its electric field parallel to the surface. All amplitudes are ratios of electric fields and are restricted here to real values, with a, b and G positive.

a is the reflection amplitude of the film's top face alone, seen from the vacuum. b is that of the bare multilayer in vacuum. Inside the film, rx is the ratio of upward to downward field at the multilayer, and G is the same ratio just below the top face. The film and multilayer together have the reflection amplitude (a + G)/(1 + a·G), which is taken as a premise. At zero film thickness, G equals rx. The denominators 1 − a·b and 1 + a·rx are assumed nonzero.
-/

open Real

namespace ReflectionAmplitudeOfAnAbsorberFilm

/-- If the field ratio at the multilayer inside the film is rx = (b − a)/(1 − a·b), the reflection amplitude at zero film thickness equals the amplitude b of the bare multilayer. -/
theorem zero_thickness_amplitude_eq_bare_multilayer (a b rx : ℝ) (ha : 0 < a) (hb : 0 < b) (hne : 1 - a * b ≠ 0) (hne1 : 1 + a * rx ≠ 0)
    (erx : rx = (b - a) / (1 - a * b)) :
    (a + rx) / (1 + a * rx) = b := by
  subst erx
  grind

/-- The reflection amplitude of film and multilayer together, minus the amplitude a of the top face alone, equals (1 − a²)·G/(1 + a·G). -/
theorem total_amplitude_sub_top_face_amplitude (G a : ℝ) (hG : 0 < G) (ha : 0 < a) :
    (a + G) / (1 + a * G) - a = (1 - a ^ 2) * G / (1 + a * G) := by
  field_simp
  ring

end ReflectionAmplitudeOfAnAbsorberFilm
